import Mathlib

/-!
# Cubic stiffness of a critical anti-spring gravimeter: dependence on the fitted line and the offset scale

An undamped mass m hangs on a flexure with restoring force mg₀ + k₃y³ at displacement y. Tilting changes gravity along y by an offset a. Above the critical offset a_c, the cubed angular frequency of small oscillations follows the line Af + Bf·a, with slope Bf = √(27k₃/m) and intercept Af = −Bf·a_c.

In a run at offset ar, a constant force P is added, and the cubed angular frequency is Zf. The force acts as an extra offset bf = (Zf − Af)/Bf − ar, equal to P/m. The quantity kf = Bf²/bf equals 27k₃/P, so at fixed P its relative changes are those of the cubic stiffness k₃. The factor se is the ratio of true to nominal offsets. The theorems assume that Af, Bf, Zf, ar and se are positive and that bf is nonzero.
-/

open Real

namespace CubicStiffnessOfACriticalAnti

/-- The derivative of kf with respect to the intercept Af, at fixed Bf, Zf and ar, divided by kf, equals 1/(Bf·bf). -/
theorem stiffness_relative_derivative_wrt_intercept (Af Bf Zf ar bf kf : ℝ) (hAf : 0 < Af) (hBf : 0 < Bf) (hZf : 0 < Zf) (har : 0 < ar)
    (hne : bf ≠ 0) (hne1 : kf ≠ 0) (hne2 : (Zf - Af) / Bf - ar ≠ 0) (hne3 : Bf * bf ≠ 0)
    (ebf : bf = (Zf - Af) / Bf - ar) (ekf : kf = Bf ^ 2 / bf) :
    deriv (fun Af ↦ Bf ^ 2 / ((Zf - Af) / Bf - ar)) Af / kf = 1 / (Bf * bf) := by
  subst ekf ebf
  have hder : HasDerivAt (fun Af ↦ Bf ^ 2 / ((Zf - Af) / Bf - ar)) _ Af :=
    (hasDerivAt_const _ (Bf ^ 2)).fun_div ((((hasDerivAt_id' _).const_sub Zf).div_const Bf).sub_const ar) hne2
  rw [hder.deriv]
  field_simp
  ring

/-- The derivative of kf with respect to the slope Bf, at fixed Af, Zf and ar and including the dependence of bf on Bf, divided by kf, equals (3·bf + ar)/(Bf·bf). -/
theorem stiffness_relative_derivative_wrt_slope (Af Bf Zf ar bf kf : ℝ) (hAf : 0 < Af) (hBf : 0 < Bf) (hZf : 0 < Zf) (har : 0 < ar)
    (hne : bf ≠ 0) (hne1 : kf ≠ 0) (hne2 : (Zf - Af) / Bf - ar ≠ 0) (hne3 : Bf * bf ≠ 0)
    (ebf : bf = (Zf - Af) / Bf - ar) (ekf : kf = Bf ^ 2 / bf) :
    deriv (fun Bf ↦ Bf ^ 2 / ((Zf - Af) / Bf - ar)) Bf / kf = (2 * bf + bf + ar) / (Bf * bf) := by
  subst ekf ebf
  have hder : HasDerivAt (fun Bf ↦ Bf ^ 2 / ((Zf - Af) / Bf - ar)) _ Bf :=
    ((hasDerivAt_id' _).fun_pow 2).fun_div (((hasDerivAt_const _ (Zf - Af)).fun_div (hasDerivAt_id' _) (by positivity)).sub_const ar) hne2
  rw [hder.deriv]
  field_simp
  ring

/-- Multiplying the offset ar by se and dividing the slope Bf by se, with Af and Zf unchanged, turns kf into kf/se³. -/
theorem stiffness_scales_as_inverse_cube_of_offset_scale (Af Bf Zf ar se bf kf : ℝ) (hAf : 0 < Af) (hBf : 0 < Bf) (hZf : 0 < Zf) (har : 0 < ar)
    (hse : 0 < se) (hne : bf ≠ 0) (hne1 : (Zf - Af) / (Bf / se) - ar * se ≠ 0)
    (ebf : bf = (Zf - Af) / Bf - ar) (ekf : kf = Bf ^ 2 / bf) :
    (Bf / se) ^ 2 / ((Zf - Af) / (Bf / se) - ar * se) = kf / se ^ 3 := by
  subst ekf ebf
  field_simp

end CubicStiffnessOfACriticalAnti
